import Mathlib

/-!
# Dirac levels of a one-electron ion: the quantisation condition and the (Zα)⁸ coefficient

One electron of mass m obeys the Dirac equation in the Coulomb field of a fixed point charge Ze. Here u = (Zα)², with α the fine-structure constant; k = |κ| = j + 1/2; nr is the radial quantum number; and gu = γ = √(k² − u), with u < k² physically. The energy, including rest energy, in units of mc² is epsr = ε. Normalisable states obey the quantisation condition √(1 − ε²)·(nr + γ) = Zα·ε.

With n = nr + k, r = n/k and y = u/n², the energy is ε = (1 + w)^(−1/2) = 1 − w/2 + 3w²/8 − 5w³/16 + 35w⁴/128 − …, where w = u/(nr + γ)². The y⁴ coefficients of w, w², w³ and w⁴ are taken as given: (r⁵ + 3r⁴ + 4r³)/8, (r³ + 5r²)/2, 3r and 1.
-/

open Real

namespace DiracLevelsOfAOneElectron

/-- For positive nr, u and k, the closed-form energy ε = 1/√(1 + u/(nr + γ)²), with γ = √(k² − u), satisfies the squared quantisation condition (1 − ε²)(nr + γ)² = uε². -/
theorem dirac_energy_satisfies_squared_quantisation_condition (nr u k gu epsr : ℝ) (hnr : 0 < nr) (hu : 0 < u) (hk : 0 < k)
    (hne : √(1 + u / (nr + gu) ^ 2) ≠ 0) (hne1 : (nr + gu) ^ 2 ≠ 0) (egu : gu = √(k ^ 2 - u))
    (eepsr : epsr = 1 / √(1 + u / (nr + gu) ^ 2)) :
    (1 - epsr ^ 2) * (nr + gu) ^ 2 = u * epsr ^ 2 := by
  subst eepsr egu
  grind

/-- The four contributions to the coefficient of y⁴ = (Zα/n)⁸ in the energy ε, from the terms in w, w², w³ and w⁴, add up to −(r⁵ + 3r⁴ + r³ − 15r² + 15r − 35/8)/16. -/
theorem sum_of_contributions_to_eighth_order_energy_coefficient (r : ℝ) (hr : 0 < r) :
    (-(r ^ 5 + 3 * r ^ 4 + 4 * r ^ 3)) / 16 + 3 * (r ^ 3 + 5 * r ^ 2) / 16 - 15 * r / 16 + 35 / 128 = (-(r ^ 5 + 3 * r ^ 4 + r ^ 3 - 15 * r ^ 2 + 15 * r - 35 / 8)) / 16 := by
  ring

end DiracLevelsOfAOneElectron
